import Mathlib

/-!
# Product pressure in gas etching with retained by-products

A pure solid reacts reversibly with a moles of an etchant gas per mole of solid, giving one mole of a volatile product and b1 and b2 moles of two gaseous by-products. The gases are ideal, the solid has unit activity and is never used up, temperature and volume are fixed, and no products are removed.

In the first theorem the gas starts without products. k is the equilibrium constant, p the equilibrium etchant pressure divided by the standard pressure, and lnX the natural logarithm of the product pressure divided by the standard pressure.

The second theorem concerns SiO₂ + 4 HF ⇌ SiF₄ + 2 H₂O with the HF pressure held by resupply. x is the SiF₄ pressure and w the initial water pressure, so the water pressure is 2x + w. At equilibrium, x(2x + w)² is proportional to the fourth power of the HF pressure.
-/

open Real

namespace ProductPressureInGasEtchingWith

/-- The product pressure given by the closed formula for lnX satisfies the equilibrium condition in logarithmic form, with each by-product pressure equal to its coefficient times the product pressure. -/
theorem product_pressure_satisfies_equilibrium (k p a b1 b2 lnX : ℝ) (hk : 0 < k) (hp : 0 < p) (ha : 0 < a) (hb1 : 0 < b1)
    (hb2 : 0 < b2)
    (elnX : lnX = (log k + a * log p - b1 * log b1 - b2 * log b2) / (1 + b1 + b2)) :
    lnX + b1 * (log b1 + lnX) + b2 * (log b2 + lnX) - a * log p = log k := by
  subst elnX
  field_simp
  ring

/-- The local exponent of the SiF₄ pressure in the HF pressure, written as 4 divided by the logarithmic derivative of x(2x + w)² with respect to ln x at fixed w, equals 4(2x + w)/(6x + w). -/
theorem hf_exponent_with_initial_water (x w : ℝ) (hx : 0 < x) (hw : 0 < w)
    (hne : x * deriv (fun x ↦ log (x * (2 * x + w) ^ 2)) x ≠ 0) :
    4 / (x * deriv (fun x ↦ log (x * (2 * x + w) ^ 2)) x) = 4 * (2 * x + w) / (6 * x + w) := by
  have hder : HasDerivAt (fun x ↦ log (x * (2 * x + w) ^ 2)) _ x :=
    ((hasDerivAt_id' _).fun_mul ((((hasDerivAt_id' _).const_mul 2).add_const w).fun_pow 2)).log (by positivity)
  rw [hder.deriv]
  field_simp
  ring

end ProductPressureInGasEtchingWith
